import Mathlib

/-!
# Line strengths, central gap and Q satellites in the vibration-rotation band of an open-shell diatomic molecule

The model describes the 1–0 vibration-rotation band of a spin-1/2 diatomic molecule such as NO, with the dipole along the bond and no centrifugal distortion. Jr is the lower level's total angular momentum J, and Om is its projection Ω on the bond, in units of ħ. Bl and Bu are the rotational constants of v=0 and v=1. In Hund's case (a), rotational energies are B[J(J+1) − Ω² + 1/2] with J ≥ Ω. SP, SQ and SR are the P, Q and R line strengths, taken as given: (J² − Ω²)/J, Ω²(2J+1)/[J(J+1)] and [(J+1)² − Ω²]/(J+1). In a ²Σ state (no orbital angular momentum, spin-rotation term omitted), these strengths apply with Ω = 1/2, and rotational energies are BN(N+1) with N = J ± 1/2. Nr is the lower level's N. Quantum numbers are treated as positive reals.
-/

open Real

namespace LineStrengthsCentralGapAndQ

/-- The P, Q and R strengths from a level J add up to 2J + 1. -/
theorem line_strengths_sum_to_degeneracy (Jr Om SP SQ SR : ℝ) (hJr : 0 < Jr) (hOm : 0 < Om) (eSP : SP = (Jr ^ 2 - Om ^ 2) / Jr)
    (eSQ : SQ = Om ^ 2 * (2 * Jr + 1) / (Jr * (Jr + 1)))
    (eSR : SR = ((Jr + 1) ^ 2 - Om ^ 2) / (Jr + 1)) :
    SP + SQ + SR = 2 * Jr + 1 := by
  subst eSR eSQ eSP
  field_simp
  ring

/-- In case (a), twice the interval between the levels J = Ω and J = Ω + 1 is 4·Bl·(Ω + 1). This is the central gap when both vibrational states have the rotational constant Bl. -/
theorem twice_first_rotational_interval (Om Bl : ℝ) (hOm : 0 < Om) (hBl : 0 < Bl) :
    2 * Bl * ((Om + 1) * (Om + 1 + 1) - Om ^ 2 + 1 / 2 - (Om * (Om + 1) - Om ^ 2 + 1 / 2)) = 4 * Bl * (Om + 1) := by
  ring

/-- In case (a), with rotational constants Bl in v = 0 and Bu in v = 1, the gap between the first lines R(Ω) and P(Ω + 1) is 2(Bl + Bu)(Ω + 1). -/
theorem central_gap_with_two_rotational_constants (Om Bl Bu : ℝ) (hOm : 0 < Om) (hBl : 0 < Bl) (hBu : 0 < Bu) :
    Bu * ((Om + 1) * (Om + 1 + 1) - Om ^ 2 + 1 / 2) - Bl * (Om * (Om + 1) - Om ^ 2 + 1 / 2) - (Bu * (Om * (Om + 1) - Om ^ 2 + 1 / 2) - Bl * ((Om + 1) * (Om + 1 + 1) - Om ^ 2 + 1 / 2)) = 2 * (Bl + Bu) * (Om + 1) := by
  ring

/-- For Ω = 1/2 the Q strength equals (2J + 1)/[4J(J + 1)]. -/
theorem q_strength_at_omega_half (Jr : ℝ) (hJr : 0 < Jr) :
    (1 / 2) ^ 2 * (2 * Jr + 1) / (Jr * (Jr + 1)) = (2 * Jr + 1) / (4 * Jr * (Jr + 1)) := by
  field_simp
  ring

/-- The values of N(N + 1) for N = J + 1/2 and N = J − 1/2 differ by 2J + 1. This is the separation, in units of B, of the two ²Σ levels with the same J. -/
theorem sigma_state_splitting_at_equal_j (Jr : ℝ) (hJr : 0 < Jr) :
    (Jr + 1 / 2) * (Jr + 3 / 2) - (Jr - 1 / 2) * (Jr + 1 / 2) = 2 * Jr + 1 := by
  ring

/-- For Ω = 1/2, the main R line from J = N + 1/2 has the strength 2(N + 1)(N + 2)/(2N + 3). -/
theorem r_main_line_strength_from_n_plus_half (Nr : ℝ) (hNr : 0 < Nr) :
    ((Nr + 1 / 2 + 1) ^ 2 - (1 / 2) ^ 2) / (Nr + 1 / 2 + 1) = 2 * (Nr + 1) * (Nr + 2) / (2 * Nr + 3) := by
  field_simp
  ring

/-- For Ω = 1/2, the main R line from J = N − 1/2 has the strength 2N(N + 1)/(2N + 1). -/
theorem r_main_line_strength_from_n_minus_half (Nr : ℝ) (hNr : 0 < Nr) (hne : Nr - 1 / 2 + 1 ≠ 0) :
    ((Nr - 1 / 2 + 1) ^ 2 - (1 / 2) ^ 2) / (Nr - 1 / 2 + 1) = 2 * Nr * (Nr + 1) / (2 * Nr + 1) := by
  grind

/-- For Ω = 1/2, the Q satellite from J = N + 1/2 has the strength 2(N + 1)/[(2N + 1)(2N + 3)]. -/
theorem q_satellite_strength_from_n_plus_half (Nr : ℝ) (hNr : 0 < Nr) :
    (1 / 2) ^ 2 * (2 * (Nr + 1 / 2) + 1) / ((Nr + 1 / 2) * (Nr + 1 / 2 + 1)) = 2 * (Nr + 1) / ((2 * Nr + 1) * (2 * Nr + 3)) := by
  field_simp
  ring

/-- The strengths of the two main R lines and the Q satellite in the ²Σ group N → N + 1 add up to 2(N + 1). -/
theorem main_lines_and_satellite_total_strength (Nr : ℝ) (hNr : 0 < Nr) :
    2 * (Nr + 1) * (Nr + 2) / (2 * Nr + 3) + 2 * Nr * (Nr + 1) / (2 * Nr + 1) + 2 * (Nr + 1) / ((2 * Nr + 1) * (2 * Nr + 3)) = 2 * (Nr + 1) := by
  field_simp
  ring

end LineStrengthsCentralGapAndQ
